import Mathlib

/-!
# Step responses of a Fourier mode in a ring of coupled heater zones

A ring has N identical heated zones, each with heat capacity Cs, conductance g to each neighbour and loss conductance h to the surroundings. To first order about the operating temperature, the amplitudes θ and p of Fourier mode m in the temperature and power deviations obey Cs·dθ/dts = p − ls·θ. Here ts is time and ls = h + 4g·sin²(πm/N) is the mode's conductance.

In the first theorem, rs is a constant power amplitude and xs is the initial temperature amplitude. In the second, rs is the amplitude of a constant set-point change applied at ts = 0, and ws is the rate parameter of a coupled proportional-integral controller without lag or saturation; starting from zero, this controller gives θ = rs·(1 − exp(−ws·ts)). All variables in the theorems are taken to be real and positive.
-/

open Real

namespace StepResponsesOfAFourierMode

/-- The temperature amplitude θ = rs/ls + (xs − rs/ls)·exp(−ls·ts/Cs) satisfies the mode's heat balance Cs·dθ/dts = rs − ls·θ for the constant power amplitude rs. -/
theorem constant_power_response_solves_mode_heat_balance (Cs ts ls rs xs : ℝ) (hCs : 0 < Cs) (hts : 0 < ts) (hls : 0 < ls) (hrs : 0 < rs)
    (hxs : 0 < xs) :
    Cs * deriv (fun ts ↦ rs / ls + (xs - rs / ls) * exp ((-ls) * ts / Cs)) ts = rs - ls * (rs / ls + (xs - rs / ls) * exp ((-ls) * ts / Cs)) := by
  have hder : HasDerivAt (fun ts ↦ rs / ls + (xs - rs / ls) * exp ((-ls) * ts / Cs)) _ ts :=
    ((((hasDerivAt_id' _).const_mul (-ls)).div_const Cs).exp.const_mul (xs - rs / ls)).const_add (rs / ls)
  rw [hder.deriv]
  field_simp
  ring

/-- For the temperature amplitude θ = rs·(1 − exp(−ws·ts)), the required power amplitude Cs·dθ/dts + ls·θ equals exp(−ws·ts)·ws·Cs·rs + (1 − exp(−ws·ts))·ls·rs. -/
theorem mode_power_for_exponential_set_point_approach (Cs ws ts ls rs : ℝ) (hCs : 0 < Cs) (hws : 0 < ws) (hts : 0 < ts) (hls : 0 < ls)
    (hrs : 0 < rs) :
    Cs * deriv (fun ts ↦ rs * (1 - exp ((-ws) * ts))) ts + ls * rs * (1 - exp ((-ws) * ts)) = exp ((-ws) * ts) * ws * Cs * rs + (1 - exp ((-ws) * ts)) * ls * rs := by
  have hder : HasDerivAt (fun ts ↦ rs * (1 - exp ((-ws) * ts))) _ ts :=
    (((hasDerivAt_id' _).const_mul (-ws)).exp.const_sub 1).const_mul rs
  rw [hder.deriv]
  ring

end StepResponsesOfAFourierMode
